import Mathlib

/-!
# Slope of the hydrogen halide pressure over an amine hydrohalide salt with added amine

A solid amine hydrohalide dissociates, AHX(s) ⇌ A(g) + HX(g), in a closed, rigid vessel at fixed temperature. The gas is ideal, some pure solid remains at equilibrium, and no other process makes or removes A or HX. The vessel is charged with the salt, extra amine A and no free HX.

Here bs is the pressure that the added amine would exert without the salt, and Ks is the equilibrium product p_A·p_HX of the partial pressures (a pressure squared, independent of bs). Since p_A = bs + p_HX, the HX pressure is p_HX = (√(bs² + 4·Ks) − bs)/2, and the total pressure is P = p_A + p_HX = √(bs² + 4·Ks). The theorems take this expression for p_HX as given and differentiate it with respect to bs at fixed Ks.
-/

open Real

namespace SlopeOfTheHydrogenHalidePressure

/-- For positive bs and Ks, the derivative of the HX pressure with respect to the added amine pressure bs is −p_HX/P, minus the HX pressure divided by the total pressure. -/
theorem hx_pressure_slope_eq_neg_hx_pressure_div_total_pressure (bs Ks : ℝ) (hbs : 0 < bs) (hKs : 0 < Ks) :
    deriv (fun bs ↦ (√(bs ^ 2 + 4 * Ks) - bs) / 2) bs = (-((√(bs ^ 2 + 4 * Ks) - bs) / 2)) / √(bs ^ 2 + 4 * Ks) := by
  have hder : HasDerivAt (fun bs ↦ (√(bs ^ 2 + 4 * Ks) - bs) / 2) _ bs :=
    (((((hasDerivAt_id' _).fun_pow 2).add_const (4 * Ks)).sqrt (by positivity)).fun_sub (hasDerivAt_id' _)).div_const 2
  rw [hder.deriv]
  field_simp
  ring

/-- For every positive Ks, the derivative of the HX pressure with respect to the added amine pressure bs is −1/2 at bs = 0. -/
theorem hx_pressure_slope_at_zero_added_amine_eq_neg_half (Ks : ℝ) (hKs : 0 < Ks) :
    deriv (fun bs ↦ (√(bs ^ 2 + 4 * Ks) - bs) / 2) 0 = (-1) / 2 := by
  have hder : HasDerivAt (fun bs ↦ (√(bs ^ 2 + 4 * Ks) - bs) / 2) _ 0 :=
    (((((hasDerivAt_id' _).fun_pow 2).add_const (4 * Ks)).sqrt (by positivity)).fun_sub (hasDerivAt_id' _)).div_const 2
  rw [hder.deriv]
  ring

end SlopeOfTheHydrogenHalidePressure
